import Mathlib

/-!
# Effective field and magnetisation slopes in the Jiles–Atherton model

A uniform magnetostrictive rod has magnetisation Mq and internal field Hq along its axis, under constant axial stress sg (tension positive). Its strain is lq·(Mq/Sq)², with saturation magnetisation Sq; muq is the vacuum permeability. The effective field is Hq + als·Mq, where als includes the stress term, except in effective_field_under_stress, where als is the mean-field coefficient without it.

The anhysteretic magnetisation is Sq·L(effective field/aq), with L(x) = coth x − 1/x. Ds is this value minus the irreversible magnetisation. By premise, the irreversible magnetisation changes with effective field at the rate Ds/ks in rising field and −Ds/ks in falling field; ks is the pinning parameter. The total magnetisation is the irreversible part plus cq·Ds, with cq = 0 except in initial_susceptibility. Xs is the slope dM/dH at remanence on the falling branch.
-/

open Real

namespace EffectiveFieldAndMagnetisationSlopesIn

/-- The stress contribution to the effective field, obtained by differentiating the stress work term with respect to magnetisation, is linear in the magnetisation. It adds 2·sg·lq/(muq·Sq²) to the mean-field coefficient. -/
theorem effective_field_under_stress (als Mq Sq Hq lq muq sg : ℝ) (hals : 0 < als) (hMq : 0 < Mq) (hSq : 0 < Sq)
    (hHq : 0 < Hq) (hlq : 0 < lq) (hmuq : 0 < muq) :
    Hq + als * Mq + deriv (fun Mq ↦ sg * lq * (Mq / Sq) ^ 2) Mq / muq = Hq + (als + 2 * sg * lq / (muq * Sq ^ 2)) * Mq := by
  have hder : HasDerivAt (fun Mq ↦ sg * lq * (Mq / Sq) ^ 2) _ Mq :=
    (((hasDerivAt_id' _).div_const Sq).fun_pow 2).const_mul (sg * lq)
  rw [hder.deriv]
  ring

/-- On the rising branch, converting the slope Ds/ks against the effective field into a slope against the internal field gives Ds/(ks − als·Ds). -/
theorem rising_slope_against_internal_field (ks als Ds : ℝ) (hks : 0 < ks) (hals : 0 < als) (hDs : 0 < Ds)
    (hne : 1 - als * Ds / ks ≠ 0) (hne1 : ks - als * Ds ≠ 0) :
    Ds / ks / (1 - als * Ds / ks) = Ds / (ks - als * Ds) := by
  field_simp

/-- With the initial slope cq·Sq/(3·aq) against the effective field, the initial susceptibility against the internal field is cq·Sq/(3·aq − als·cq·Sq). -/
theorem initial_susceptibility (als Sq cq aq : ℝ) (hals : 0 < als) (hSq : 0 < Sq) (hcq : 0 < cq) (haq : 0 < aq)
    (hne : 1 - als * cq * Sq / (3 * aq) ≠ 0) (hne1 : 3 * aq - als * cq * Sq ≠ 0) :
    cq * Sq / (3 * aq) / (1 - als * cq * Sq / (3 * aq)) = cq * Sq / (3 * aq - als * cq * Sq) := by
  field_simp

/-- At the coercive point of the rising branch, where Ds is the anhysteretic magnetisation itself, Ds times the sum of als and the reciprocal slope dM/dH equals the pinning parameter ks. -/
theorem pinning_parameter_from_coercive_slope (ks als Ds : ℝ) (hks : 0 < ks) (hals : 0 < als) (hDs : 0 < Ds)
    (hne : Ds / (ks - als * Ds) ≠ 0) (hne1 : ks - als * Ds ≠ 0) :
    Ds * (als + 1 / (Ds / (ks - als * Ds))) = ks := by
  field_simp
  ring

/-- If the anhysteretic magnetisation minus the remanent magnetisation equals −ks/(als + 1/Xs), the slope formula for the falling branch gives Xs at remanence. -/
theorem remanence_relation_reproduces_slope (ks als Xs : ℝ) (hks : 0 < ks) (hals : 0 < als) (hXs : 0 < Xs)
    (hne : (-ks) + als * ks / (als + 1 / Xs) ≠ 0) :
    (-ks) / (als + 1 / Xs) / ((-ks) + als * ks / (als + 1 / Xs)) = Xs := by
  field_simp
  ring

end EffectiveFieldAndMagnetisationSlopesIn
